import Mathlib

/-!
# Acid fronts in a resist with an autocatalytic acid amplifier

In a baked resist, acid (concentration h, diffusion coefficient D) cleaves an immobile amplifier (concentration c, initially c₀) at rate khc. Each cleavage adds one acid; none is lost. Concentrations are measured in units of c₀, times in τ = 1/(kc₀), lengths in √(Dτ). With scaled time t and position x, acid H and amplifier C obey ∂H/∂t = ∂²H/∂x²+HC and ∂C/∂t = −HC. The time-integrated acid u satisfies C = exp(−u) and ∂u/∂t = ∂²u/∂x²+1−exp(−u)+a. The initial acid image a is uniform with value b, or Gaussian with scaled standard deviation sg.

In a front moving into fresh film at scaled speed Vs, Hs and Cs denote H and C and obey Hs′ = Vs·(1−Hs−Cs), Cs′ = Hs·Cs/Vs; primes are derivatives with respect to x−Vs·t. The variable w is a lower comparison function for u, whose source vanishes at 0 and Us.
-/

open Real

namespace AcidFrontsInAResistWith

/-- For a uniform image b > 0 and t > 0, the amplifier concentration C = (1+b)/(1+b·exp((1+b)t)) satisfies dC/dt = −(1+b−C)·C. -/
theorem uniform_amplifier_solves_rate_equation (t b : ℝ) (ht : 0 < t) (hb : 0 < b) :
    deriv (fun t ↦ (1 + b) / (1 + b * exp ((1 + b) * t))) t = (-(1 + b - (1 + b) / (1 + b * exp ((1 + b) * t)))) * (1 + b) / (1 + b * exp ((1 + b) * t)) := by
  have hder : HasDerivAt (fun t ↦ (1 + b) / (1 + b * exp ((1 + b) * t))) _ t :=
    (hasDerivAt_const _ (1 + b)).fun_div ((((hasDerivAt_id' _).const_mul (1 + b)).exp.const_mul b).const_add 1) (by positivity)
  rw [hder.deriv]
  field_simp
  ring

/-- For a uniform image b > 0 and t > 0, the accumulated acid u = −ln C, with C = (1+b)/(1+b·exp((1+b)t)), grows at the rate du/dt = 1−C+b. -/
theorem uniform_accumulated_acid_solves_rate_equation (t b : ℝ) (ht : 0 < t) (hb : 0 < b) :
    deriv (fun t ↦ log ((1 + b * exp ((1 + b) * t)) / (1 + b))) t = 1 - (1 + b) / (1 + b * exp ((1 + b) * t)) + b := by
  have hder : HasDerivAt (fun t ↦ log ((1 + b * exp ((1 + b) * t)) / (1 + b))) _ t :=
    (((((hasDerivAt_id' _).const_mul (1 + b)).exp.const_mul b).const_add 1).div_const (1 + b)).log (by positivity)
  rw [hder.deriv]
  field_simp
  ring

/-- With Hs′ and Cs′ taken from the first-order front system and Hs″ formed by the chain rule, the travelling-wave equation for the acid holds: Hs″ + Vs·Hs′ = −Hs·Cs. -/
theorem front_system_gives_travelling_acid_equation (Vs Hs Cs : ℝ) (hVs : 0 < Vs) (hHs : 0 < Hs) (hCs : 0 < Cs) :
    deriv (fun Hs ↦ Vs * (1 - Hs - Cs)) Hs * Vs * (1 - Hs - Cs) + deriv (fun Cs ↦ Vs * (1 - Hs - Cs)) Cs * Hs * Cs / Vs + Vs * Vs * (1 - Hs - Cs) = (-Hs) * Cs := by
  have hder1 : HasDerivAt (fun Hs ↦ Vs * (1 - Hs - Cs)) _ Hs :=
    (((hasDerivAt_id' _).const_sub 1).sub_const Cs).const_mul Vs
  have hder2 : HasDerivAt (fun Cs ↦ Vs * (1 - Hs - Cs)) _ Cs :=
    ((hasDerivAt_id' _).const_sub (1 - Hs)).const_mul Vs
  rw [hder1.deriv, hder2.deriv]
  field_simp
  ring

/-- On the line Hs = 1−Cs, the front system gives Hs′ + Cs′ = Cs·(1−Cs)/Vs. -/
theorem front_flow_across_lower_acid_boundary (Vs Cs : ℝ) (hVs : 0 < Vs) (hCs : 0 < Cs) :
    Vs * (1 - (1 - Cs) - Cs) + (1 - Cs) * Cs / Vs = Cs * (1 - Cs) / Vs := by
  ring

/-- On the line Hs = 2(1−Cs), the front system gives Hs′ + 2Cs′ = (1−Cs)·(4Cs−Vs²)/Vs. -/
theorem front_flow_across_upper_acid_boundary (Vs Cs : ℝ) (hVs : 0 < Vs) (hCs : 0 < Cs) :
    Vs * (1 - 2 * (1 - Cs) - Cs) + 2 * (2 * (1 - Cs)) * Cs / Vs = (1 - Cs) * (4 * Cs - Vs ^ 2) / Vs := by
  field_simp
  ring

/-- For every Us > 0, the comparison source (1−exp(−w))·(1−w/Us) has derivative 1 with respect to w at w = 0. -/
theorem comparison_source_has_unit_slope_at_zero (Us : ℝ) (hUs : 0 < Us) :
    deriv (fun w ↦ (1 - exp (-w)) * (1 - w / Us)) 0 = 1 := by
  have hder : HasDerivAt (fun w ↦ (1 - exp (-w)) * (1 - w / Us)) _ 0 :=
    ((hasDerivAt_id' _).fun_neg.exp.const_sub 1).fun_mul (((hasDerivAt_id' _).div_const Us).const_sub 1)
  rw [hder.deriv]
  norm_num

/-- For x > 0, the quantity x²/(2sg²) in the exponent of the Gaussian image, minus the linear expression x − sg²/2, equals (x−sg²)²/(2sg²). -/
theorem gaussian_exponent_minus_linear_term_is_square (x sg : ℝ) (hx : 0 < x) (hsg : 0 < sg) :
    x ^ 2 / (2 * sg ^ 2) - x + sg ^ 2 / 2 = (x - sg ^ 2) ^ 2 / (2 * sg ^ 2) := by
  field_simp
  ring

end AcidFrontsInAResistWith
